import Mathlib

/-!
# Overlay scale error from a harmonic in two-bias metrology

Two pads of stacked gratings with pitch P carry biases +d and −d and a common overlay. At displacement s the diffraction asymmetry is modelled as K[sin(2πs/P) + cs·sin(2πns/P)], where K is the amplitude, n the order of the harmonic, and cs (a single symbol) the ratio of its amplitude to the fundamental's. The bias angle is dl = 2πd/P. The overlay is evaluated with the arctangent two-bias formula valid for a pure sine. Near zero overlay, the ratio of reported to true overlay is then

g = (1 + n·cs·cos(n·dl)/cos dl)/(1 + cs·sin(n·dl)/sin dl),

and g − 1 is the relative scale error. For n = 3 and 0 < cs < 1, with w = sin²(dl), its magnitude is 8·cs·w/(1 + 3·cs − 4·cs·w). The theorems take these expressions as given and differentiate them with respect to cs and w, respectively.
-/

open Real

namespace OverlayScaleErrorFromAHarmonic

/-- For positive harmonic order n and positive bias angle dl with nonzero sine and cosine, the derivative of the relative scale error g − 1 with respect to the harmonic ratio cs, at cs = 0, is n·cos(n·dl)/cos dl − sin(n·dl)/sin dl. -/
theorem scale_error_deriv_harmonic_ratio_at_zero (dl n : ℝ) (hdl : 0 < dl) (hn : 0 < n) (hne : 1 + 0 * (sin (n * dl) / sin dl) ≠ 0)
    (hne1 : cos dl ≠ 0) (hne2 : sin dl ≠ 0) :
    deriv (fun cs ↦ (1 + n * cs * (cos (n * dl) / cos dl)) / (1 + cs * (sin (n * dl) / sin dl)) - 1) 0 = n * cos (n * dl) / cos dl - sin (n * dl) / sin dl := by
  have hder : HasDerivAt (fun cs ↦ (1 + n * cs * (cos (n * dl) / cos dl)) / (1 + cs * (sin (n * dl) / sin dl)) - 1) _ 0 :=
    (((((hasDerivAt_id' _).const_mul n).mul_const (cos (n * dl) / cos dl)).const_add 1).fun_div (((hasDerivAt_id' _).mul_const (sin (n * dl) / sin dl)).const_add 1) (by positivity)).sub_const 1
  rw [hder.deriv]
  ring

/-- For positive cs and w and a nonzero denominator, the expression 8·cs·w/(1 + 3·cs − 4·cs·w) for the magnitude of the third-harmonic scale error has derivative 8·cs·(1 + 3·cs)/(1 + 3·cs − 4·cs·w)² with respect to w, the squared sine of the bias angle. -/
theorem third_harmonic_error_magnitude_deriv_sin_sq_bias (cs w : ℝ) (hcs : 0 < cs) (hw : 0 < w) (hne : 1 + 3 * cs - 4 * cs * w ≠ 0)
    (hne1 : (1 + 3 * cs - 4 * cs * w) ^ 2 ≠ 0) :
    deriv (fun w ↦ 8 * cs * w / (1 + 3 * cs - 4 * cs * w)) w = 8 * cs * (1 + 3 * cs) / (1 + 3 * cs - 4 * cs * w) ^ 2 := by
  have hder : HasDerivAt (fun w ↦ 8 * cs * w / (1 + 3 * cs - 4 * cs * w)) _ w :=
    ((hasDerivAt_id' _).const_mul (8 * cs)).fun_div (((hasDerivAt_id' _).const_mul (4 * cs)).const_sub (1 + 3 * cs)) hne
  rw [hder.deriv]
  ring

end OverlayScaleErrorFromAHarmonic
